import Mathlib

/-!
# Shadow Hamiltonian Monte Carlo for a harmonic mode: two algebraic identities

A harmonic mode with energy H = (p² + ω²q²)/2 is integrated by velocity Verlet with step h. Put x = ωh, Q = √β·ωq and P = √β·p, where β is the inverse temperature. Shadow hybrid Monte Carlo samples exp(−βH₄), where the fourth-order shadow Hamiltonian obeys βH₄ = (af·Q² + bf·P²)/2, with af = 1 − x²/12 and bf = 1 + x²/6. Let kap2 = 1 − x²/4.

For 0 < x < 2, a Verlet step is a rotation in the variables (√kap2·Q, P). The mean change of βH₄ over a trajectory contains the factor (kap2·bf − af)². Reweighting to the canonical ensemble uses w = exp(−β(H − H₄)). Its effective sample fraction ⟨w⟩²/⟨w²⟩, with averages in the shadow ensemble, is √(af·bf·(2 − af)·(2 − bf)). These facts are background; the theorems prove only algebraic identities for the coefficients, stated for x > 0.
-/

open Real

namespace ShadowHamiltonianMonteCarloForA

/-- The combination kap2·bf − af, whose square enters the mean shadow energy error of the mode, equals −x⁴/24: the terms in x² cancel. -/
theorem shadow_error_factor_is_quartic_in_step (x af bf kap2 : ℝ) (hx : 0 < x) (eaf : af = 1 - x ^ 2 / 12) (ebf : bf = 1 + x ^ 2 / 6)
    (ekap2 : kap2 = 1 - x ^ 2 / 4) :
    kap2 * bf - af = (-x ^ 4) / 24 := by
  subst ekap2 ebf eaf
  ring

/-- The product af·bf·(2 − af)·(2 − bf), which stands under the square root in the effective sample fraction of the mode, equals (1 − x⁴/144)(1 − x⁴/36). -/
theorem squared_effective_sample_fraction_factorization (x af bf : ℝ) (hx : 0 < x) (eaf : af = 1 - x ^ 2 / 12) (ebf : bf = 1 + x ^ 2 / 6) :
    af * bf * (2 - af) * (2 - bf) = (1 - x ^ 4 / 144) * (1 - x ^ 4 / 36) := by
  subst ebf eaf
  ring

end ShadowHamiltonianMonteCarloForA
